import Mathlib

/-!
# Bending of a hydrogen bond: three-charge model and point-multipole limit

In a model of HF···HCl, the donor proton is a point charge qs at fixed distance rs from the origin (F); u is the cosine of the H–F···H angle, measured from +z, so u = −1 is linear. The neutral acceptor has charges Qp at z = a, Qm at z = −a and −(Qp + Qm) at the origin. Its dipole is ms = ΣQᵢzᵢ and its quadrupole is Ts = ΣQᵢzᵢ². The quantities a, rs, qs, ms, Ts are positive, and 4πε₀ = 1. The proton's distances from Qp and Qm are rp and rm, U is its Coulomb energy, and Nn is a²U written through the moments. The energy in the point-multipole limit a → 0 is taken as given: Upt = qs[ms·u/rs² + Ts(3u² − 1)/(2rs³)]. The vertex of this parabola in u is us = −ms·rs/(3Ts).
-/

open Real

namespace BendingOfAHydrogenBondThree

/-- The charges Qp = (Ts/a² + ms/a)/2 at z = a and Qm = (Ts/a² − ms/a)/2 at z = −a have dipole moment ms. -/
theorem outer_charges_give_dipole_moment (a ms Ts Qm Qp : ℝ) (ha : 0 < a) (hms : 0 < ms) (hTs : 0 < Ts)
    (eQm : Qm = (Ts / a ^ 2 - ms / a) / 2) (eQp : Qp = (Ts / a ^ 2 + ms / a) / 2) :
    Qp * a - Qm * a = ms := by
  subst eQp eQm
  field_simp
  ring

/-- The charges Qp = (Ts/a² + ms/a)/2 at z = a and Qm = (Ts/a² − ms/a)/2 at z = −a have quadrupole moment Ts. -/
theorem outer_charges_give_quadrupole_moment (a ms Ts Qm Qp : ℝ) (ha : 0 < a) (hms : 0 < ms) (hTs : 0 < Ts)
    (eQm : Qm = (Ts / a ^ 2 - ms / a) / 2) (eQp : Qp = (Ts / a ^ 2 + ms / a) / 2) :
    Qp * a ^ 2 + Qm * a ^ 2 = Ts := by
  subst eQp eQm
  field_simp
  ring

/-- For nonzero distances rp and rm, a² times the proton's Coulomb energy in the field of the three charges equals qs[(Ts + ms·a)/(2rp) + (Ts − ms·a)/(2rm) − Ts/rs]. -/
theorem scaled_three_charge_energy_in_terms_of_moments (a rs ms Ts qs u rm rp Nn Qm Qp U : ℝ) (ha : 0 < a) (hrs : 0 < rs) (hms : 0 < ms)
    (hTs : 0 < Ts) (hqs : 0 < qs) (hne : 2 * rp ≠ 0) (hne1 : 2 * rm ≠ 0) (hne2 : rp ≠ 0)
    (hne3 : rm ≠ 0) (erm : rm = √(rs ^ 2 + a ^ 2 + 2 * a * rs * u))
    (erp : rp = √(rs ^ 2 + a ^ 2 - 2 * a * rs * u))
    (eNn : Nn = qs * ((Ts + ms * a) / (2 * rp) + (Ts - ms * a) / (2 * rm) - Ts / rs))
    (eQm : Qm = (Ts / a ^ 2 - ms / a) / 2) (eQp : Qp = (Ts / a ^ 2 + ms / a) / 2)
    (eU : U = qs * (Qp / rp + Qm / rm - (Qp + Qm) / rs)) :
    Nn = a ^ 2 * U := by
  subst eU eQp eQm eNn erp erm
  field_simp
  ring

/-- The point-multipole energy equals 3qs·Ts/(2rs³) times (u − us)², minus the angle-independent term qs[ms²/(6Ts·rs) + Ts/(2rs³)]. -/
theorem point_multipole_energy_completed_square (rs ms Ts qs u Upt us : ℝ) (hrs : 0 < rs) (hms : 0 < ms) (hTs : 0 < Ts) (hqs : 0 < qs)
    (eUpt : Upt = qs * (ms * u / rs ^ 2 + Ts * (3 * u ^ 2 - 1) / (2 * rs ^ 3)))
    (eus : us = (-ms) * rs / (3 * Ts)) :
    Upt = 3 * qs * Ts / (2 * rs ^ 3) * (u - us) ^ 2 - qs * (ms ^ 2 / (6 * Ts * rs) + Ts / (2 * rs ^ 3)) := by
  subst eus eUpt
  field_simp
  ring

/-- At the linear geometry u = −1, the derivative of the point-multipole energy with respect to u is qs(ms·rs − 3Ts)/rs³. -/
theorem point_multipole_energy_slope_at_linear_geometry (rs ms Ts qs : ℝ) (hrs : 0 < rs) (hms : 0 < ms) (hTs : 0 < Ts) (hqs : 0 < qs) :
    deriv (fun u ↦ qs * (ms * u / rs ^ 2 + Ts * (3 * u ^ 2 - 1) / (2 * rs ^ 3))) (-1) = qs * (ms * rs - 3 * Ts) / rs ^ 3 := by
  have hder : HasDerivAt (fun u ↦ qs * (ms * u / rs ^ 2 + Ts * (3 * u ^ 2 - 1) / (2 * rs ^ 3))) _ (-1) :=
    ((((hasDerivAt_id' _).const_mul ms).div_const (rs ^ 2)).fun_add ((((((hasDerivAt_id' _).fun_pow 2).const_mul 3).sub_const 1).const_mul Ts).div_const (2 * rs ^ 3))).const_mul qs
  rw [hder.deriv]
  field_simp
  ring

/-- The point-multipole energy at the linear geometry u = −1, minus the value of the same expression at the vertex u = us, equals qs(3Ts − ms·rs)²/(6Ts·rs³). -/
theorem point_multipole_energy_linear_minus_vertex (rs ms Ts qs us : ℝ) (hrs : 0 < rs) (hms : 0 < ms) (hTs : 0 < Ts) (hqs : 0 < qs)
    (eus : us = (-ms) * rs / (3 * Ts)) :
    qs * (ms * (-1) / rs ^ 2 + Ts * (3 * (-1) ^ 2 - 1) / (2 * rs ^ 3)) - qs * (ms * us / rs ^ 2 + Ts * (3 * us ^ 2 - 1) / (2 * rs ^ 3)) = qs * (3 * Ts - ms * rs) ^ 2 / (6 * Ts * rs ^ 3) := by
  subst eus
  field_simp
  ring

end BendingOfAHydrogenBondThree
